import Mathlib

/-!
# Second-order levels and a-type lines of a nearly symmetric rigid rotor

A rigid, field-free, spinless, near-prolate rotor has rotational constants A > B > C (As, Bs, Cs in the theorems). With B̄ = (B+C)/2, D = A−B̄ and b = (C−B)/(2A−B−C), its levels are E = B̄X+DW. Here X = J(J+1), J is the angular momentum quantum number, and W is an eigenvalue of w = Jz²−b(Jx²−Jy²). In the symmetric-top basis |J,k⟩, w has diagonal elements k² and couples k to k+2 by −(b/2)√f(k+1), where f(n) = [X−n(n−1)][X−n(n+1)], written fn. Levels are labelled by K = |k| and expanded perturbatively in b. For K > 1, c2 is the b² coefficient of W at the doublet centre; c21 is the b² coefficient of W for K = 1. The a-type lines J+1 ← J conserve K. The theorems verify algebraic steps, with all variables real.
-/

open Real

namespace SecondOrderLevelsAndAType

/-- For K > 0, K ≠ 1, the second-order terms from the couplings to K+2 and K−2, namely f(K+1)/[4(K²−(K+2)²)] and f(K−1)/[4(K²−(K−2)²)], add up to c2 = [X²/(K²−1) + 2X − 3K²]/8. -/
theorem second_order_sum_closed_form (J K X c2 : ℝ) (hJ : 0 < J) (hK : 0 < K) (hne : K ^ 2 - 1 ≠ 0)
    (hne1 : K ^ 2 - (K + 2) ^ 2 ≠ 0) (hne2 : K ^ 2 - (K - 2) ^ 2 ≠ 0) (eX : X = J * (J + 1))
    (ec2 : c2 = (X ^ 2 / (K ^ 2 - 1) + 2 * X - 3 * K ^ 2) / 8) :
    ((J * (J + 1) - (K + 1) * (K + 1 - 1)) * (J * (J + 1) - (K + 1) * (K + 1 + 1)) / (K ^ 2 - (K + 2) ^ 2) + (J * (J + 1) - (K - 1) * (K - 1 - 1)) * (J * (J + 1) - (K - 1) * (K - 1 + 1)) / (K ^ 2 - (K - 2) ^ 2)) / 4 = c2 := by
  subst ec2 eX
  field_simp
  ring

/-- For n > 0, the coupling factor satisfies f(n)/n = X²/n − (2X+1)n + n³. -/
theorem coupling_factor_div_n_expansion (J n X fn : ℝ) (hJ : 0 < J) (hn : 0 < n) (eX : X = J * (J + 1))
    (efn : fn = (X - n * (n - 1)) * (X - n * (n + 1))) :
    fn / n = X ^ 2 / n - (2 * X + 1) * n + n ^ 3 := by
  subst efn eX
  field_simp
  ring

/-- For K > 0, K ≠ 1, the b² coefficient of the doublet centre, written as [f(K−1)/(K−1) − f(K+1)/(K+1)]/16, equals c2 = [X²/(K²−1) + 2X − 3K²]/8. -/
theorem doublet_centre_coefficient_closed_form (J K X c2 : ℝ) (hJ : 0 < J) (hK : 0 < K) (hne : K ^ 2 - 1 ≠ 0) (hne1 : K - 1 ≠ 0)
    (eX : X = J * (J + 1)) (ec2 : c2 = (X ^ 2 / (K ^ 2 - 1) + 2 * X - 3 * K ^ 2) / 8) :
    ((J * (J + 1) - (K - 1) * (K - 1 - 1)) * (J * (J + 1) - (K - 1) * (K - 1 + 1)) / (K - 1) - (J * (J + 1) - (K + 1) * (K + 1 - 1)) * (J * (J + 1) - (K + 1) * (K + 1 + 1)) / (K + 1)) / 16 = c2 := by
  subst ec2 eX
  field_simp
  ring

/-- For fixed K > 0, K ≠ 1, the coefficient c2 at J+1 minus its value at J is (J+1)[(J+1)²/(K²−1) + 1]/2. This difference is the coefficient of Db² in the centre frequency of the a-type doublet J+1 ← J. -/
theorem a_type_line_centre_second_order_coefficient (J K X c2 : ℝ) (hJ : 0 < J) (hK : 0 < K) (hne : K ^ 2 - 1 ≠ 0) (eX : X = J * (J + 1))
    (ec2 : c2 = (X ^ 2 / (K ^ 2 - 1) + 2 * X - 3 * K ^ 2) / 8) :
    (((J + 1) * (J + 1 + 1)) ^ 2 / (K ^ 2 - 1) + 2 * ((J + 1) * (J + 1 + 1)) - 3 * K ^ 2) / 8 - c2 = (J + 1) * ((J + 1) ^ 2 / (K ^ 2 - 1) + 1) / 2 := by
  subst ec2 eX
  ring

end SecondOrderLevelsAndAType
